import Mathlib

/-!
# Closed-end slopes of the deposition profile in a deep round hole

A closed cylindrical hole of diameter d and depth L is coated with silicon from SiH₄. The premises are steady free molecular flight, diffuse re-emission, a thin film, a large aspect ratio L/d and a small constant sticking probability s. The variable u = z/L is the scaled depth, 0 at the mouth and 1 at the closed end; q = L/d is the aspect ratio, and p = q√(3s).

To leading order, the wall flux g(u), proportional to the sidewall film thickness, obeys g″ = p²g, with primes denoting derivatives with respect to u. Neglecting deposition on the closed end gives the boundary condition g′(1) = 0; retaining it gives g′(1) = −p²g(1)/(4q). The theorems compute the slopes at u = 1 of the corresponding profiles, g(u)/g(0) in the first case and g(u)/g(1) in the second.
-/

open Real

namespace ClosedEndSlopesOfTheDeposition

/-- For p > 0, the flux profile relative to the mouth, cosh(p(1 − u))/cosh p, has zero derivative with respect to the scaled depth u at the closed end, u = 1. -/
theorem profile_slope_vanishes_at_closed_end (p : ℝ) (hp : 0 < p) :
    deriv (fun u ↦ cosh (p * (1 - u)) / cosh p) 1 = 0 := by
  have hder : HasDerivAt (fun u ↦ cosh (p * (1 - u)) / cosh p) _ 1 :=
    (((hasDerivAt_id' _).const_sub 1).const_mul p).cosh.div_const (cosh p)
  rw [hder.deriv]
  norm_num

/-- For p > 0 and q > 0, the flux profile relative to the closed end with deposition there retained, cosh(p(1 − u)) + (p/(4q))·sinh(p(1 − u)), has derivative −p²/(4q) with respect to the scaled depth u at u = 1. -/
theorem profile_slope_at_closed_end_with_bottom_deposition (p q : ℝ) (hp : 0 < p) (hq : 0 < q) :
    deriv (fun u ↦ cosh (p * (1 - u)) + p / (4 * q) * sinh (p * (1 - u))) 1 = (-p ^ 2) / (4 * q) := by
  have hder : HasDerivAt (fun u ↦ cosh (p * (1 - u)) + p / (4 * q) * sinh (p * (1 - u))) _ 1 :=
    (((hasDerivAt_id' _).const_sub 1).const_mul p).cosh.fun_add ((((hasDerivAt_id' _).const_sub 1).const_mul p).sinh.const_mul (p / (4 * q)))
  rw [hder.deriv]
  simp
  ring

end ClosedEndSlopesOfTheDeposition
